import Mathlib

/-!
# Plane waves at the X point of a square photonic crystal

Light travels in the plane of a lossless, nonmagnetic crystal whose permittivity has a square lattice of period a in that plane and is constant along the axis normal to it. At the X point the field consists of plane waves with wave vectors q(2m + 1, 2n), where q = π/a and the integers m and n label the wave. The degenerate pair (q, 0) and (−q, 0) gives the first-order gap between the two lowest modes. Each other wave contributes to the second-order correction of this gap with a weight that depends on m, n and the polarisation. In the theorems m and n are positive real numbers, which includes the waves with both labels positive.
-/

open Real

namespace PlaneWavesAtTheXPoint

/-- In units of q², the squared length of the wave vector q(2m + 1, 2n) exceeds that of the degenerate pair by 4(m(m + 1) + n²). -/
theorem wave_vector_sq_sub_pair_sq (m n : ℝ) (hm : 0 < m) (hn : 0 < n) :
    (2 * m + 1) ^ 2 + 4 * n ^ 2 - 1 = 4 * (m * (m + 1) + n ^ 2) := by
  ring

/-- For an electric field in the plane, the weight of the wave (m, n) in the gap correction is (2m + 1)²/(4(m(m + 1) + n²)) − 1. It equals the single fraction (1 − 4n²)/(4(m(m + 1) + n²)). -/
theorem in_plane_weight_eq_single_fraction (m n : ℝ) (hm : 0 < m) (hn : 0 < n) :
    (2 * m + 1) ^ 2 / (4 * (m * (m + 1) + n ^ 2)) - 1 = (1 - 4 * n ^ 2) / (4 * (m * (m + 1) + n ^ 2)) := by
  field_simp
  ring

end PlaneWavesAtTheXPoint
